import Mathlib

/-!
# McWeeny purification and the cost of sparse matrix products on a chain

A linear-scaling density-matrix method uses McWeeny purification, X → 3X² − 2X³, with sparse matrix products. For the iteration without cutoff, an eigenvalue of X is written (1 + y)/2; this defines y in the two purification theorems.

On a chain of equally spaced sites, matrix blocks are stored only between sites at most k spacings apart. A product's cost is proportional to the number of ordered site triples processed. On a ring of more than 3k sites, a full product has (2k + 1)² triples per site, of which 3k² + 3k + 1 remain when result blocks beyond the cutoff are skipped. On an open chain, triples are classified by their span, the largest site index minus the smallest; in the last theorem y is this span. The counts are taken as given, and the theorems are algebraic identities for positive real y and k.
-/

open Real

namespace McweenyPurificationAndTheCostOf

/-- For y > 0, applying McWeeny's cubic to the eigenvalue (1 + y)/2 and rescaling the result (twice the new eigenvalue minus 1) gives (3y − y³)/2. -/
theorem purification_step_on_rescaled_eigenvalue (y : ℝ) (hy : 0 < y) :
    2 * (3 * ((1 + y) / 2) ^ 2 - 2 * ((1 + y) / 2) ^ 3) - 1 = (3 * y - y ^ 3) / 2 := by
  ring

/-- For y > 0, the change (3y − y³)/2 − y of the rescaled eigenvalue in one purification step equals y(1 − y²)/2. -/
theorem purification_step_increment (y : ℝ) (hy : 0 < y) :
    (3 * y - y ^ 3) / 2 - y = y * (1 - y ^ 2) / 2 := by
  ring

/-- On a ring with k > 0 neighbours on either side within the cutoff, the ratio (3k² + 3k + 1)/(2k + 1)² of the triple counts of a cut and a full product equals 3/4 + 1/(4(2k + 1)²). -/
theorem cut_product_work_fraction_on_ring (k : ℝ) (hk : 0 < k) :
    (3 * k ^ 2 + 3 * k + 1) / (2 * k + 1) ^ 2 = 3 / 4 + 1 / (4 * (2 * k + 1) ^ 2) := by
  field_simp
  ring

/-- For a span y > 0, the inclusion–exclusion expression (y + 1)³ − 2y³ + (y − 1)³, for the ordered triples in a window of y + 1 consecutive sites that contain both end sites, equals 6y. -/
theorem triple_count_expression_eq_six_times_span (y : ℝ) (hy : 0 < y) :
    (y + 1) ^ 3 - 2 * y ^ 3 + (y - 1) ^ 3 = 6 * y := by
  ring

end McweenyPurificationAndTheCostOf
